import Mathlib

/-!
# Self-heating and the electromigration current limit of a pulsed line

A uniformly heated line carries rectangular current pulses of peak density j and duty d, with period short against its thermal time. Its resistivity is r₀(1+β·θ), where θ is its temperature rise above a substrate at T₀. It loses power G·θ per volume, so the heat balance is s·r₀(1+β·θ) = G·θ, with s = d·j² the mean-square current density. Assuming Black's law with exponent 2 and activation energy Q, a fixed lifetime requires 2 ln(j₀/(d·j)) = L = b·s/(1+c·s). Here j₀ is the average current density giving that lifetime at T₀, b = Q·r₀/(k_B·G·T₀²) and c = (1−β·T₀)·r₀/(G·T₀).

In the theorems, ts is θ, ss is s, sa and sb are two values of s, rr is r₀, bs is β, Gs is G, bb is b and cs is c. All are taken positive; for c this means β·T₀ < 1.
-/

open Real

namespace SelfHeatingAndTheElectromigrationCurrent

/-- The temperature rise divided by the relative resistivity, θ/(1+β·θ), has derivative 1/(1+β·θ)² with respect to θ. -/
theorem deriv_temperature_rise_over_relative_resistivity (ts bs : ℝ) (hts : 0 < ts) (hbs : 0 < bs) :
    deriv (fun ts ↦ ts / (1 + bs * ts)) ts = 1 / (1 + bs * ts) ^ 2 := by
  have hder : HasDerivAt (fun ts ↦ ts / (1 + bs * ts)) _ ts :=
    (hasDerivAt_id' _).fun_div (((hasDerivAt_id' _).const_mul bs).const_add 1) (by positivity)
  rw [hder.deriv]
  ring

/-- For G ≠ β·r₀·s, the temperature rise θ = r₀·s/(G−β·r₀·s) satisfies the heat balance s·r₀(1+β·θ) = G·θ. -/
theorem temperature_rise_satisfies_heat_balance (ss rr Gs bs : ℝ) (hss : 0 < ss) (hrr : 0 < rr) (hGs : 0 < Gs) (hbs : 0 < bs)
    (hne : Gs - bs * rr * ss ≠ 0) :
    ss * rr * (1 + bs * rr * ss / (Gs - bs * rr * ss)) = Gs * rr * ss / (Gs - bs * rr * ss) := by
  grind

/-- Between two distinct mean-square current densities sa and sb, the difference quotient of L = b·s/(1+c·s) equals b/[(1+c·sa)(1+c·sb)]. -/
theorem difference_quotient_of_lifetime_exponent (sa sb bb cs : ℝ) (hsa : 0 < sa) (hsb : 0 < sb) (hbb : 0 < bb) (hcs : 0 < cs)
    (hne : sb - sa ≠ 0) :
    (bb * sb / (1 + cs * sb) - bb * sa / (1 + cs * sa)) / (sb - sa) = bb / ((1 + cs * sa) * (1 + cs * sb)) := by
  field_simp
  ring

/-- For G ≠ β·r₀·s, the temperature rise θ = r₀·s/(G−β·r₀·s) obeys s·dθ/ds = θ(1+β·θ), with r₀, β and G held fixed. -/
theorem temperature_rise_sensitivity_to_mean_square_current (ss rr Gs bs : ℝ) (hss : 0 < ss) (hrr : 0 < rr) (hGs : 0 < Gs) (hbs : 0 < bs)
    (hne : Gs - bs * rr * ss ≠ 0) :
    ss * deriv (fun ss ↦ rr * ss / (Gs - bs * rr * ss)) ss = rr * ss / (Gs - bs * rr * ss) * (1 + bs * rr * ss / (Gs - bs * rr * ss)) := by
  have hder : HasDerivAt (fun ss ↦ rr * ss / (Gs - bs * rr * ss)) _ ss :=
    ((hasDerivAt_id' _).const_mul rr).fun_div (((hasDerivAt_id' _).const_mul (bs * rr)).const_sub Gs) hne
  rw [hder.deriv]
  grind

end SelfHeatingAndTheElectromigrationCurrent
